import Mathlib

/-!
# Branching of interstitial carbon between oxygen and carbon traps in silicon

In irradiated silicon, self-interstitials turn substitutional carbon Cₛ into mobile interstitial carbon Cᵢ, which is irreversibly captured by interstitial oxygen Oᵢ or by Cₛ. Traps are dilute, immobile absorbing spheres. Rt is a trap's capture radius, Dc the diffusivity of Cᵢ, cc its concentration far away, and x the distance from the trap's centre; the steady profile is cc(1 − Rt/x).

Ox and Sx are the concentrations of Oᵢ and Cₛ, and r is the capture radius of Cₛ divided by that of Oᵢ. In a small irradiation step, the fractions fO = Ox/(Ox + r·Sx) and fC = r·Sx/(Ox + r·Sx) of the Cᵢ form CᵢOᵢ and CᵢCₛ pairs respectively, in the ratio rhoS = Ox/(r·Sx). With the dose N, the number of Cᵢ created per volume, the balances are taken as dOx/dN = −fO and dSx/dN = −(1 + fC).
-/

open Real

namespace BranchingOfInterstitialCarbonBetweenOxygen

/-- For the profile cc(1 − Rt/x), the inward diffusion current at the trap surface, that is, the area 4π·Rt² times the diffusivity times the radial gradient at x = Rt, equals 4π·Dc·Rt·cc. -/
theorem inward_diffusion_current_at_trap_surface (Rt Dc cc : ℝ) (hRt : 0 < Rt) (hDc : 0 < Dc) (hcc : 0 < cc) :
    4 * π * Rt ^ 2 * Dc * deriv (fun x ↦ cc * (1 - Rt / x)) Rt = 4 * π * Dc * Rt * cc := by
  have hder : HasDerivAt (fun x ↦ cc * (1 - Rt / x)) _ Rt :=
    (((hasDerivAt_const _ Rt).fun_div (hasDerivAt_id' _) (by positivity)).const_sub 1).const_mul cc
  rw [hder.deriv]
  field_simp
  ring

/-- The partial derivatives of the branching ratio rhoS with respect to Ox and Sx, weighted by the rates −fO and −(1 + fC) and divided by rhoS, sum to (Ox + (2r − 1)·Sx)/(Sx·(Ox + r·Sx)). This sum is the chain-rule expression for d(ln rhoS)/dN. -/
theorem logarithmic_rate_of_branching_ratio_with_dose (r Ox Sx fC fO rhoS : ℝ) (hr : 0 < r) (hOx : 0 < Ox) (hSx : 0 < Sx)
    (efC : fC = r * Sx / (Ox + r * Sx)) (efO : fO = Ox / (Ox + r * Sx))
    (erhoS : rhoS = Ox / (r * Sx)) :
    (-fO) * deriv (fun Ox ↦ Ox / (r * Sx)) Ox / rhoS - (1 + fC) * deriv (fun Sx ↦ Ox / (r * Sx)) Sx / rhoS = (Ox + (2 * r - 1) * Sx) / (Sx * (Ox + r * Sx)) := by
  subst erhoS efO efC
  have hder1 : HasDerivAt (fun Ox ↦ Ox / (r * Sx)) _ Ox :=
    (hasDerivAt_id' _).div_const (r * Sx)
  have hder2 : HasDerivAt (fun Sx ↦ Ox / (r * Sx)) _ Sx :=
    (hasDerivAt_const _ Ox).fun_div ((hasDerivAt_id' _).const_mul r) (by positivity)
  rw [hder1.deriv, hder2.deriv]
  field_simp
  ring

/-- The loss of substitutional carbon per unit dose, 1 + fC, divided by the loss of interstitial oxygen per unit dose, fO, equals 1 + 2r·Sx/Ox. -/
theorem ratio_of_carbon_to_oxygen_trap_loss_rates (r Ox Sx fC fO : ℝ) (hr : 0 < r) (hOx : 0 < Ox) (hSx : 0 < Sx)
    (efC : fC = r * Sx / (Ox + r * Sx)) (efO : fO = Ox / (Ox + r * Sx)) :
    (1 + fC) / fO = 1 + 2 * r * Sx / Ox := by
  subst efO efC
  field_simp
  ring

end BranchingOfInterstitialCarbonBetweenOxygen
